import Mathlib

/-!
# Precursor depletion with gas expansion in a plug-flow deposition tube

An ideal gas passes through a hot-wall tube in steady, isothermal, isobaric plug flow without axial diffusion. A precursor of concentration c is consumed at the surface at the rate kc per unit area, with constant k. In the theorems, x is the conversion and g is the expansion parameter: the net moles of gas gained per mole consumed times the inlet precursor mole fraction. The total flow is thus 1 + g·x times its inlet value. The Damköhler number is Da = kA/Q₀, with A the deposition area passed and Q₀ the inlet volume flow. The precursor balance, taken as a premise, is dx/dDa = (1 − x)/(1 + g·x), with x = 0 at the inlet. Its integral is the depletion law −(1 + g)·ln(1 − x) − g·x = Da. In Lean, log is the natural logarithm, and both derivatives are with respect to x.
-/

open Real

namespace PrecursorDepletionWithGasExpansionIn

/-- For g > 0 and x > 0 with x ≠ 1, the derivative with respect to x of −(1 + g)·ln(1 − x) − g·x, the left side of the depletion law, is (1 + g·x)/(1 − x), the reciprocal of the right side of the precursor balance. -/
theorem depletion_law_derivative_in_conversion (x g : ℝ) (hx : 0 < x) (hg : 0 < g) (hne : 1 - x ≠ 0) :
    deriv (fun x ↦ (-(1 + g)) * log (1 - x) - g * x) x = (1 + g * x) / (1 - x) := by
  have hder : HasDerivAt (fun x ↦ (-(1 + g)) * log (1 - x) - g * x) _ x :=
    ((((hasDerivAt_id' _).const_sub 1).log hne).const_mul (-(1 + g))).fun_sub ((hasDerivAt_id' _).const_mul g)
  rw [hder.deriv]
  field_simp
  ring

/-- For g > 0, the x-derivative of the conversion rate (1 − x)/(1 + g·x) at x = 0, multiplied by the rate itself at x = 0, equals −(1 + g). This product is the chain-rule expression for d²x/dDa² at the inlet. -/
theorem inlet_conversion_rate_slope_times_rate (g : ℝ) (hg : 0 < g) (hne : 1 + g * 0 ≠ 0) :
    deriv (fun x ↦ (1 - x) / (1 + g * x)) 0 * (1 - 0) / (1 + g * 0) = -(1 + g) := by
  have hder : HasDerivAt (fun x ↦ (1 - x) / (1 + g * x)) _ 0 :=
    ((hasDerivAt_id' _).const_sub 1).fun_div (((hasDerivAt_id' _).const_mul g).const_add 1) (by positivity)
  rw [hder.deriv]
  ring

end PrecursorDepletionWithGasExpansionIn
